import Mathlib

/-!
# Composition waves in the Ohta–Kawasaki model of a block copolymer melt

In a block copolymer melt, ψ is the local volume fraction of one monomer species minus that of the other, with mean zero. The free energy density, in units of a fixed reference value, is (kap/2)|∇ψ|² − (a/2)ψ² + (u/4)ψ⁴ + (B/2)|∇w|², where −∇²w = ψ and w has mean zero. Composition is conserved, and M is the constant mobility.

A cosine wave ψ = A cos(q x) has wave number q, with x the position along the wave vector, and v is the time derivative of A. While A is small, the wave grows at the rate M(a q² − kap q⁴ − B). Its free energy per volume is g A²/4 + 3u A⁴/32 with g = kap q² − a + B/q², and gm stands for −g, taken positive.
-/

open Real

namespace CompositionWavesInTheOhtaKawasaki

/-- The flux −v sin(q x)/q along the wave vector has the negative x-derivative v cos(q x). This is the rate of change of ψ in a cosine wave whose amplitude changes at the rate v. -/
theorem neg_deriv_flux_eq_cosine_rate (x q v : ℝ) (hx : 0 < x) (hq : 0 < q) (hv : 0 < v) :
    -deriv (fun x ↦ (-v) * sin (q * x) / q) x = v * cos (q * x) := by
  have hder : HasDerivAt (fun x ↦ (-v) * sin (q * x) / q) _ x :=
    (((hasDerivAt_id' _).const_mul q).sin.const_mul (-v)).div_const q
  rw [hder.deriv]
  field_simp

/-- The growth rate M(a q² − kap q⁴ − B) of a small composition wave equals M · [a²/(4 kap) − B − kap (q² − a/(2 kap))²]. -/
theorem growth_rate_eq_completed_square (q M kap B a : ℝ) (hq : 0 < q) (hM : 0 < M) (hkap : 0 < kap) (hB : 0 < B) (ha : 0 < a) :
    M * (a * q ^ 2 - kap * q ^ 4 - B) = M * (a ^ 2 / (4 * kap) - B - kap * (q ^ 2 - a / (2 * kap)) ^ 2) := by
  field_simp
  ring

/-- A single cosine wave with squared amplitude A² = 4 gm/(3u) has the free energy per volume −gm²/(6u). -/
theorem cosine_energy_at_given_squared_amplitude (u gm : ℝ) (hu : 0 < u) (hgm : 0 < gm) :
    (-gm) * (4 * gm / (3 * u)) / 4 + 3 * u * (4 * gm / (3 * u)) ^ 2 / 32 = (-gm ^ 2) / (6 * u) := by
  field_simp
  ring

end CompositionWavesInTheOhtaKawasaki
